import Mathlib

/-!
# Formation rate and saturation level of a four-oxygen donor in silicon

Oxygen clusters in silicon grow isothermally by mass-action capture of single interstitial atoms. O₄ is the donor; inactive O₅ ends the chain; neither dissociates. Dimers stay in equilibrium. Interstitial, trimer and donor concentrations c, n, N obey

dn/dt = bb·KK·c³ − (bb + q3·c)·n,
dN/dt = q3·c·n − q4·c·N,

starting from c = cc, n = N = 0. Here tt is time t, KK the trimer equilibrium constant, bb the trimer dissociation rate, q3 and q4 the capture coefficients of O₃ and O₄. Quasi-equilibrium means n = KK·c³.

At fixed c, ntri and Nfull are n and N; Nq is N in quasi-equilibrium, with initial rate Rs and plateau Nss; ds = q3·cc/bb measures trimer drain; lam = bb·(1 + ds); mu = q4·cc.

With oxygen depletion, xx = c/cc, yy = N/Nss, es and ep denote q3·KK·cc²/q4, and s = ∫q4·c dt is scaled time.
-/

open Real

namespace FormationRateAndSaturationLevelOf

/-- At fixed oxygen concentration cc, the curve Nq = Nss·(1 − exp(−q4·cc·tt)) with Nss = q3·KK·cc³/q4 satisfies the donor rate equation with the trimer concentration at its quasi-equilibrium value KK·cc³. -/
theorem quasi_equilibrium_donor_solves_rate_equation (cc tt KK q3 q4 Nss Nq : ℝ) (hcc : 0 < cc) (htt : 0 < tt) (hKK : 0 < KK) (hq3 : 0 < q3)
    (hq4 : 0 < q4) (eNss : Nss = q3 * KK * cc ^ 3 / q4)
    (eNq : Nq = Nss * (1 - exp ((-q4) * cc * tt))) :
    deriv (fun tt ↦ q3 * KK * cc ^ 3 / q4 * (1 - exp ((-q4) * cc * tt))) tt = q3 * cc * KK * cc ^ 3 - q4 * cc * Nq := by
  subst eNq eNss
  have hder : HasDerivAt (fun tt ↦ q3 * KK * cc ^ 3 / q4 * (1 - exp ((-q4) * cc * tt))) _ tt :=
    (((hasDerivAt_id' _).const_mul ((-q4) * cc)).exp.const_sub 1).const_mul (q3 * KK * cc ^ 3 / q4)
  rw [hder.deriv]
  field_simp
  ring

/-- The quasi-equilibrium initial formation rate Rs = q3·KK·cc⁴ has logarithmic slope 4 against the oxygen concentration. -/
theorem initial_rate_log_slope_eq_four (cc KK q3 Rs : ℝ) (hcc : 0 < cc) (hKK : 0 < KK) (hq3 : 0 < q3)
    (eRs : Rs = q3 * KK * cc ^ 4) :
    cc * deriv (fun cc ↦ q3 * KK * cc ^ 4) cc / Rs = 4 := by
  subst eRs
  have hder : HasDerivAt (fun cc ↦ q3 * KK * cc ^ 4) _ cc :=
    ((hasDerivAt_id' _).fun_pow 4).const_mul (q3 * KK)
  rw [hder.deriv]
  field_simp
  ring

/-- The quasi-equilibrium plateau Nss = q3·KK·cc³/q4 has logarithmic slope 3 against the oxygen concentration. -/
theorem plateau_log_slope_eq_three (cc KK q3 q4 Nss : ℝ) (hcc : 0 < cc) (hKK : 0 < KK) (hq3 : 0 < q3) (hq4 : 0 < q4)
    (eNss : Nss = q3 * KK * cc ^ 3 / q4) :
    cc * deriv (fun cc ↦ q3 * KK * cc ^ 3 / q4) cc / Nss = 3 := by
  subst eNss
  have hder : HasDerivAt (fun cc ↦ q3 * KK * cc ^ 3 / q4) _ cc :=
    (((hasDerivAt_id' _).fun_pow 3).const_mul (q3 * KK)).div_const q4
  rw [hder.deriv]
  field_simp
  ring

/-- At fixed oxygen concentration cc, the curve ntri = KK·cc³·(1 − exp(−lam·tt))/(1 + ds) satisfies the trimer rate equation, with loss by both dissociation and capture. -/
theorem trimer_buildup_solves_rate_equation (cc tt KK bb q3 ds lam ntri : ℝ) (hcc : 0 < cc) (htt : 0 < tt) (hKK : 0 < KK)
    (hbb : 0 < bb) (hq3 : 0 < q3) (eds : ds = q3 * cc / bb) (elam : lam = bb * (1 + ds))
    (entri : ntri = KK * cc ^ 3 * (1 - exp ((-lam) * tt)) / (1 + ds)) :
    deriv (fun tt ↦ KK * cc ^ 3 * (1 - exp ((-(bb * (1 + q3 * cc / bb))) * tt)) / (1 + q3 * cc / bb)) tt = bb * KK * cc ^ 3 - (bb + q3 * cc) * ntri := by
  subst entri elam eds
  have hder : HasDerivAt (fun tt ↦ KK * cc ^ 3 * (1 - exp ((-(bb * (1 + q3 * cc / bb))) * tt)) / (1 + q3 * cc / bb)) _ tt :=
    ((((hasDerivAt_id' _).const_mul (-(bb * (1 + q3 * cc / bb)))).exp.const_sub 1).const_mul (KK * cc ^ 3)).div_const (1 + q3 * cc / bb)
  rw [hder.deriv]
  field_simp
  ring

/-- At fixed oxygen concentration cc and for lam ≠ mu, the two-exponential curve Nfull satisfies the donor rate equation fed by the time-dependent trimer concentration ntri. -/
theorem two_exponential_donor_solves_rate_equation (cc tt KK bb q3 q4 Nss ds lam mu Nfull ntri : ℝ) (hcc : 0 < cc) (htt : 0 < tt)
    (hKK : 0 < KK) (hbb : 0 < bb) (hq3 : 0 < q3) (hq4 : 0 < q4) (hne : lam - mu ≠ 0)
    (hne1 : bb * (1 + q3 * cc / bb) - q4 * cc ≠ 0) (eNss : Nss = q3 * KK * cc ^ 3 / q4)
    (eds : ds = q3 * cc / bb) (elam : lam = bb * (1 + ds)) (emu : mu = q4 * cc)
    (eNfull : Nfull = Nss / (1 + ds) * (1 - (lam * exp ((-mu) * tt) - mu * exp ((-lam) * tt)) / (lam - mu)))
    (entri : ntri = KK * cc ^ 3 * (1 - exp ((-lam) * tt)) / (1 + ds)) :
    deriv (fun tt ↦ q3 * KK * cc ^ 3 / q4 / (1 + q3 * cc / bb) * (1 - (bb * (1 + q3 * cc / bb) * exp ((-(q4 * cc)) * tt) - q4 * cc * exp ((-(bb * (1 + q3 * cc / bb))) * tt)) / (bb * (1 + q3 * cc / bb) - q4 * cc))) tt = q3 * cc * ntri - q4 * cc * Nfull := by
  subst entri eNfull emu elam eds eNss
  have hder : HasDerivAt (fun tt ↦ q3 * KK * cc ^ 3 / q4 / (1 + q3 * cc / bb) * (1 - (bb * (1 + q3 * cc / bb) * exp ((-(q4 * cc)) * tt) - q4 * cc * exp ((-(bb * (1 + q3 * cc / bb))) * tt)) / (bb * (1 + q3 * cc / bb) - q4 * cc))) _ tt :=
    ((((((hasDerivAt_id' _).const_mul (-(q4 * cc))).exp.const_mul (bb * (1 + q3 * cc / bb))).fun_sub (((hasDerivAt_id' _).const_mul (-(bb * (1 + q3 * cc / bb)))).exp.const_mul (q4 * cc))).div_const (bb * (1 + q3 * cc / bb) - q4 * cc)).const_sub 1).const_mul (q3 * KK * cc ^ 3 / q4 / (1 + q3 * cc / bb))
  rw [hder.deriv]
  grind

/-- The steady donor creation rate with trimer drain, Rs/(1 + ds), has logarithmic slope 4 − ds/(1 + ds) against the oxygen concentration. -/
theorem trimer_drain_lowers_creation_rate_log_slope (cc KK bb q3 Rs ds : ℝ) (hcc : 0 < cc) (hKK : 0 < KK) (hbb : 0 < bb) (hq3 : 0 < q3)
    (eRs : Rs = q3 * KK * cc ^ 4) (eds : ds = q3 * cc / bb) :
    cc * deriv (fun cc ↦ q3 * KK * cc ^ 4 / (1 + q3 * cc / bb)) cc / (Rs / (1 + ds)) = 4 - ds / (1 + ds) := by
  subst eds eRs
  have hder : HasDerivAt (fun cc ↦ q3 * KK * cc ^ 4 / (1 + q3 * cc / bb)) _ cc :=
    (((hasDerivAt_id' _).fun_pow 4).const_mul (q3 * KK)).fun_div ((((hasDerivAt_id' _).const_mul q3).div_const bb).const_add 1) (by positivity)
  rw [hder.deriv]
  field_simp
  ring

/-- The donor plateau with trimer drain, Nss/(1 + ds), has logarithmic slope 3 − ds/(1 + ds) against the oxygen concentration. -/
theorem trimer_drain_lowers_plateau_log_slope (cc KK bb q3 q4 Nss ds : ℝ) (hcc : 0 < cc) (hKK : 0 < KK) (hbb : 0 < bb) (hq3 : 0 < q3)
    (hq4 : 0 < q4) (eNss : Nss = q3 * KK * cc ^ 3 / q4) (eds : ds = q3 * cc / bb) :
    cc * deriv (fun cc ↦ q3 * KK * cc ^ 3 / q4 / (1 + q3 * cc / bb)) cc / (Nss / (1 + ds)) = 3 - ds / (1 + ds) := by
  subst eds eNss
  have hder : HasDerivAt (fun cc ↦ q3 * KK * cc ^ 3 / q4 / (1 + q3 * cc / bb)) _ cc :=
    ((((hasDerivAt_id' _).fun_pow 3).const_mul (q3 * KK)).div_const q4).fun_div ((((hasDerivAt_id' _).const_mul q3).div_const bb).const_add 1) (by positivity)
  rw [hder.deriv]
  field_simp
  ring

/-- In quasi-equilibrium, with four atoms consumed per O₄ formed and one more per O₅, the rate of change of c is −4·q3·KK·c⁴ − q4·c·N. Divided by cc·q4·c, to give the rate of change of xx with s, it equals −es·(4·xx³ + yy). -/
theorem scaled_oxygen_depletion_rate (cc KK q3 q4 xx yy Nss es : ℝ) (hcc : 0 < cc) (hKK : 0 < KK) (hq3 : 0 < q3)
    (hq4 : 0 < q4) (hxx : 0 < xx) (hyy : 0 < yy) (eNss : Nss = q3 * KK * cc ^ 3 / q4)
    (ees : es = q3 * KK * cc ^ 2 / q4) :
    ((-4) * q3 * KK * (cc * xx) ^ 4 - q4 * cc * xx * Nss * yy) / (cc * q4 * cc * xx) = (-es) * (4 * xx ^ 3 + yy) := by
  subst ees eNss
  field_simp
  ring

/-- The quasi-equilibrium net donor formation rate q3·KK·c⁴ − q4·c·N, divided by Nss·q4·c to give the rate of change of yy with s, equals xx³ − yy. -/
theorem scaled_donor_formation_rate (cc KK q3 q4 xx yy Nss : ℝ) (hcc : 0 < cc) (hKK : 0 < KK) (hq3 : 0 < q3) (hq4 : 0 < q4)
    (hxx : 0 < xx) (hyy : 0 < yy) (eNss : Nss = q3 * KK * cc ^ 3 / q4) :
    (q3 * KK * (cc * xx) ^ 4 - q4 * cc * xx * Nss * yy) / (Nss * q4 * cc * xx) = xx ^ 3 - yy := by
  subst eNss
  field_simp

/-- The scaled rates −ep·(4·xx³ + yy) for interstitial oxygen, ep·(xx³ − yy) for O₄ and ep·yy for O₅ sum to zero when weighted by their 1, 4 and 5 oxygen atoms. -/
theorem scaled_rates_conserve_oxygen (ep xx yy : ℝ) (hep : 0 < ep) (hxx : 0 < xx) (hyy : 0 < yy) :
    (-ep) * (4 * xx ^ 3 + yy) + 4 * ep * (xx ^ 3 - yy) + 5 * ep * yy = 0 := by
  ring

/-- The expression 1 − ep·(5s − 1 + exp(−s)) for xx to first order in ep equals 1 at s = 0. -/
theorem first_order_oxygen_starts_at_one (ep : ℝ) (hep : 0 < ep) :
    1 - ep * (5 * 0 - 1 + exp (-0)) = 1 := by
  norm_num

/-- The expression 1 − exp(−s) − 3·ep·(5s − 6 + (s + 6)·exp(−s)) for yy to first order in ep equals 0 at s = 0. -/
theorem first_order_donor_starts_at_zero (ep : ℝ) (hep : 0 < ep) :
    1 - exp (-0) - 3 * ep * (5 * 0 - 6 + (0 + 6) * exp (-0)) = 0 := by
  norm_num

end FormationRateAndSaturationLevelOf
